import Mathlib

/-!
# Curved failure boundary of a memory cell: squared distance and normal exponent

The process variations of a memory cell are described by three independent standard normal variables x, y and u. The cell fails when u lies above the curved boundary u = B + (k1·x² + k2·y²)/(2·B). Here B > 0 is the distance from the origin to the boundary point at x = y = 0. The dimensionless curvatures k1 and k2 are B times the second derivatives of the boundary height u with respect to x and y at that point; negative values mean that the boundary bends toward the origin. For a point with u > B, the symbol w stands for B·(u − B), so that u = B + w/B. The density of u is proportional to exp(−u²/2).
-/

open Real

namespace CurvedFailureBoundaryOfAMemory

/-- The squared distance from the origin to a boundary point is B², plus x² and y² weighted by 1 + k1 and 1 + k2, plus a term of fourth order in x and y. -/
theorem sq_distance_to_curved_boundary (B x y k1 k2 : ℝ) (hB : 0 < B) :
    x ^ 2 + y ^ 2 + (B + (k1 * x ^ 2 + k2 * y ^ 2) / (2 * B)) ^ 2 = B ^ 2 + (1 + k1) * x ^ 2 + (1 + k2) * y ^ 2 + (k1 * x ^ 2 + k2 * y ^ 2) ^ 2 / (4 * B ^ 2) := by
  field_simp
  ring

/-- For a point with u = B + w/B, the quantity u²/2 in the exponent of the normal density equals B²/2 + w + w²/(2·B²). -/
theorem normal_exponent_beyond_distance (B w : ℝ) (hB : 0 < B) (hw : 0 < w) :
    (B + w / B) ^ 2 / 2 = B ^ 2 / 2 + w + w ^ 2 / (2 * B ^ 2) := by
  field_simp
  ring

end CurvedFailureBoundaryOfAMemory
